import Mathlib

/-!
# Dunham and Simons–Parr–Finlan expansions of a diatomic potential

A diatomic potential V(r) with its minimum at rₑ is expanded in ξ = (r−rₑ)/rₑ as a₀ξ²(1+a₁ξ+a₂ξ²+…) (Dunham), or in ρ = (r−rₑ)/r as b₀ρ²(1+b₁ρ+b₂ρ²+…) (Simons–Parr–Finlan, SPF).

In the first three theorems, y is rₑ and x is the internuclear distance r, or its real part when r = x+iw is complex. In the two theorems on the model potential V = Dξ²/[(1+ξ)(2+ξ)], with dissociation energy D, x is ξ. The symbol v is the vibrational quantum number; p1 and p2 are b₁ and b₂.

Taken as given are a₁ = b₁−2, a₂ = b₂−3b₁+3, the leading-order anharmonicity constant ωₑxₑ = (3Bₑ/8)(5a₁²−4a₂) with rotational constant Bₑ, and the squared harmonic-oscillator matrix elements of q³ (q is the dimensionless displacement) from v to v+3, v+1, v−1, v−3: respectively (v+1)(v+2)(v+3)/8, 9(v+1)³/8, 9v³/8, v(v−1)(v−2)/8.
-/

open Real

namespace DunhamAndSimonsParrFinlanExpansions

/-- For positive r and rₑ, with ρ ≠ 1, the two reduced coordinates satisfy ρ/(1 − ρ) = ξ. -/
theorem dunham_coordinate_from_spf_coordinate (x y : ℝ) (hx : 0 < x) (hy : 0 < y) (hne : 1 - (x - y) / x ≠ 0) :
    (x - y) / x / (1 - (x - y) / x) = (x - y) / y := by
  grind

/-- For positive r and rₑ, the derivative of the SPF coordinate with respect to the internuclear distance is dρ/dr = rₑ/r². -/
theorem derivative_of_spf_coordinate (x y : ℝ) (hx : 0 < x) (hy : 0 < y) :
    deriv (fun x ↦ (x - y) / x) x = y / x ^ 2 := by
  have hder : HasDerivAt (fun x ↦ (x - y) / x) _ x :=
    ((hasDerivAt_id' _).sub_const y).fun_div (hasDerivAt_id' _) (by positivity)
  rw [hder.deriv]
  ring

/-- For a complex distance r = x + iw with x > 0, the difference |r − rₑ|² − |r|², written in real and imaginary parts, equals −2rₑ(x − rₑ/2). -/
theorem difference_of_squared_distances_in_complex_r_plane (x y w : ℝ) (hx : 0 < x) (hy : 0 < y) :
    (x - y) ^ 2 + w ^ 2 - (x ^ 2 + w ^ 2) = (-2) * y * (x - y / 2) := by
  ring

/-- For ξ > 0, the model potential V/D = ξ²/[(1 + ξ)(2 + ξ)] equals (ξ²/2)[2/(1 + ξ) − 1/(1 + ξ/2)]. -/
theorem model_potential_partial_fractions (x : ℝ) (hx : 0 < x) :
    x ^ 2 / ((1 + x) * (2 + x)) = x ^ 2 / 2 * (2 / (1 + x) - 1 / (1 + x / 2)) := by
  field_simp
  ring

/-- For ξ > 0 and ρ = ξ/(1 + ξ), with ρ ≠ 2, the expression ρ²/(2 − ρ) equals the model potential V/D = ξ²/[(1 + ξ)(2 + ξ)]. -/
theorem model_potential_in_spf_coordinate (x : ℝ) (hx : 0 < x) (hne : 2 - x / (1 + x) ≠ 0) :
    (x / (1 + x)) ^ 2 / (2 - x / (1 + x)) = x ^ 2 / ((1 + x) * (2 + x)) := by
  grind

/-- The given squared matrix elements of q³ from v to v + 3, v + 1, v − 1 and v − 3, divided by −3, −1, 1 and 3 respectively, add up to −15(v + 1/2)²/4 − 7/16. -/
theorem second_order_sum_for_cubic_term (v : ℝ) :
    (-(v + 1)) * (v + 2) * (v + 3) / 24 - 9 * (v + 1) ^ 3 / 8 + 9 * v ^ 3 / 8 + v * (v - 1) * (v - 2) / 24 = (-15) * (v + 1 / 2) ^ 2 / 4 - 7 / 16 := by
  ring

/-- With a₁ = b₁ − 2 and a₂ = b₂ − 3b₁ + 3, the combination 5a₁² − 4a₂ that appears in ωₑxₑ equals 5b₁² − 8b₁ + 8 − 4b₂. -/
theorem anharmonicity_combination_in_spf_coefficients (p1 p2 : ℝ) :
    5 * (p1 - 2) ^ 2 - 4 * (p2 - 3 * p1 + 3) = 5 * p1 ^ 2 - 8 * p1 + 8 - 4 * p2 := by
  ring

end DunhamAndSimonsParrFinlanExpansions
